import Mathlib

/-!
# Melting voltage of a metal via and its sensitivity to temperatures

A metal plug of any shape joins two pads held at potentials 0 and v and at the same absolute temperature ta. Its side walls pass neither current nor heat, the state is steady, and thermoelectric effects are absent. The thermal and electrical conductivities obey the Wiedemann–Franz law κ = ls·σ·T, with constant Lorenz number ls and local temperature T.

Let s be the local potential divided by v, running from 0 to 1. Conservation of charge and energy gives the profile T² = ta² + (v²/ls)·s·(1 − s). The peak temperature reaches the melting temperature tm at the melting voltage Vs = 2√(ls·(tm² − ta²)). The theorems take these two formulas as given. Derivatives are taken with respect to s, tm or ta, with the other parameters fixed.
-/

open Real

namespace MeltingVoltageOfAMetalVia

/-- The derivative of the squared temperature with respect to the potential fraction s vanishes at s = 1/2. -/
theorem squared_temperature_stationary_at_half_voltage (ls v ta : ℝ) (hls : 0 < ls) (hv : 0 < v) (hta : 0 < ta) :
    deriv (fun s ↦ ta ^ 2 + v ^ 2 / ls * s * (1 - s)) (1 / 2) = 0 := by
  have hder : HasDerivAt (fun s ↦ ta ^ 2 + v ^ 2 / ls * s * (1 - s)) _ (1 / 2) :=
    (((hasDerivAt_id' _).const_mul (v ^ 2 / ls)).fun_mul ((hasDerivAt_id' _).const_sub 1)).const_add (ta ^ 2)
  rw [hder.deriv]
  ring

/-- Where the potential is half the applied voltage, the squared temperature equals ta² + v²/(4·ls). -/
theorem squared_temperature_at_half_voltage (ls v ta : ℝ) (hls : 0 < ls) (hv : 0 < v) (hta : 0 < ta) :
    ta ^ 2 + v ^ 2 / ls * (1 / 2) * (1 - 1 / 2) = ta ^ 2 + v ^ 2 / (4 * ls) := by
  ring

/-- The logarithmic sensitivity of a nonzero melting voltage to the melting temperature, (tm/Vs)·∂Vs/∂tm, equals 1 + ta²/(tm² − ta²). -/
theorem melting_voltage_log_sensitivity_to_melting_temperature (ls ta tm Vs : ℝ) (hls : 0 < ls) (hta : 0 < ta) (htm : 0 < tm) (hne : Vs ≠ 0)
    (hne1 : tm ^ 2 - ta ^ 2 ≠ 0) (eVs : Vs = 2 * √(ls * (tm ^ 2 - ta ^ 2))) :
    tm * deriv (fun tm ↦ 2 * √(ls * (tm ^ 2 - ta ^ 2))) tm / Vs = 1 + ta ^ 2 / (tm ^ 2 - ta ^ 2) := by
  subst eVs
  have hder : HasDerivAt (fun tm ↦ 2 * √(ls * (tm ^ 2 - ta ^ 2))) _ tm :=
    (((((hasDerivAt_id' _).fun_pow 2).sub_const (ta ^ 2)).const_mul ls).sqrt (by positivity)).const_mul 2
  rw [hder.deriv]
  grind

/-- The logarithmic sensitivity of a nonzero melting voltage to the common temperature of both pads, (ta/Vs)·∂Vs/∂ta, equals −ta²/(tm² − ta²). -/
theorem melting_voltage_log_sensitivity_to_pad_temperature (ls ta tm Vs : ℝ) (hls : 0 < ls) (hta : 0 < ta) (htm : 0 < tm) (hne : Vs ≠ 0)
    (hne1 : tm ^ 2 - ta ^ 2 ≠ 0) (eVs : Vs = 2 * √(ls * (tm ^ 2 - ta ^ 2))) :
    ta * deriv (fun ta ↦ 2 * √(ls * (tm ^ 2 - ta ^ 2))) ta / Vs = (-ta ^ 2) / (tm ^ 2 - ta ^ 2) := by
  subst eVs
  have hder : HasDerivAt (fun ta ↦ 2 * √(ls * (tm ^ 2 - ta ^ 2))) _ ta :=
    (((((hasDerivAt_id' _).fun_pow 2).const_sub (tm ^ 2)).const_mul ls).sqrt (by positivity)).const_mul 2
  rw [hder.deriv]
  grind

end MeltingVoltageOfAMetalVia
